import Mathlib

/-!
# Orbital Fock operators of high-spin ROHF in terms of the spin Fock operators

The open-shell energy E = 2Σᵢ fᵢhᵢᵢ + Σᵢⱼ(aᵢⱼJᵢⱼ + bᵢⱼKᵢⱼ) + Vₙₙ gives orbital i the Fock operator Fᵢ = fᵢh + Σₖ(aᵢₖJₖ + bᵢₖKₖ). High-spin ROHF has doubly occupied closed orbitals (c) and open orbitals (o) holding one α electron each. The coefficients, taken as premises, are f = 1, 1/2 for c, o, and a = 2, 1, 1/2 and b = −1, −1/2, −1/2 for cc, co, oo.

The real variables are matrix elements between one arbitrary fixed pair of functions: xh of the one-electron operator h; xjc and xjo of the Coulomb operators Jₖ summed over closed and over open orbitals; xkc and xko of the exchange operators Kₖ summed likewise. The spin Fock operator Fα has the element xh + 2·xjc − xkc + xjo − xko, and Fβ has xh + 2·xjc − xkc + xjo.
-/

open Real

namespace OrbitalFockOperatorsOfHighSpin

/-- Twice a matrix element of the closed-orbital Fock operator equals the sum of the corresponding elements of Fα and Fβ. -/
theorem twice_closed_fock_eq_alpha_add_beta_fock (xh xjc xjo xkc xko : ℝ) :
    2 * (xh + 2 * xjc - xkc + xjo - xko / 2) = xh + 2 * xjc - xkc + xjo - xko + (xh + 2 * xjc - xkc + xjo) := by
  ring

/-- Twice a matrix element of the open-orbital Fock operator equals the corresponding element of Fα. -/
theorem twice_open_fock_eq_alpha_fock (xh xjc xjo xkc xko : ℝ) :
    2 * (xh / 2 + xjc - xkc / 2 + xjo / 2 - xko / 2) = xh + 2 * xjc - xkc + xjo - xko := by
  ring

end OrbitalFockOperatorsOfHighSpin
